import Mathlib

/-!
# Electron velocities at a semiconductor heterojunction with a conduction-band step

An electron meets an abrupt interface between two semiconductors with flat bands. The conduction-band edge is higher by D in material 2. M1 and M2 are the effective masses in parabolic bands, where the squared velocity at normal incidence is twice the kinetic energy divided by the mass.

In the two-band model, G1 and G2 are the band gaps, and PP is the momentum parameter coupling the conduction and valence bands, the same in both materials. ee is the electron energy above the conduction-band edge of material 1. kk is the magnitude of the wave vector in material 1, and eN is the energy above that edge belonging to kk. The flux per squared conduction envelope, times ħ, is 2·PP²·kk/(eN + G1) along the wave vector. At normal incidence, the square of this flux factor is proportional to energy/(energy + gap) on each side.
-/

open Real

namespace ElectronVelocitiesAtASemiconductorHeterojunction

/-- For a kinetic energy D·M1/(M1 − M2) in material 1, the ratio of kinetic energy to mass is the same in both materials. The kinetic energy in material 2 is smaller by the step D. -/
theorem parabolic_velocity_sq_eq_at_matching_energy (D M1 M2 : ℝ) (hD : 0 < D) (hM1 : 0 < M1) (hM2 : 0 < M2) (hne : M1 - M2 ≠ 0) :
    D * M1 / (M1 - M2) / M1 = (D * M1 / (M1 - M2) - D) / M2 := by
  field_simp
  ring

/-- The derivative of the two-band conduction energy with respect to the wave number kk equals 2·PP²·kk/(eN + G1) times (1 + eN/G1)/(1 + 2·eN/G1). -/
theorem two_band_dispersion_deriv_eq_flux_factor_mul (G1 kk PP eN : ℝ) (hG1 : 0 < G1) (hkk : 0 < kk) (hPP : 0 < PP)
    (hne : 1 + 2 * eN / G1 ≠ 0) (hne1 : eN + G1 ≠ 0)
    (eeN : eN = (-G1) / 2 + √(G1 ^ 2 / 4 + PP ^ 2 * kk ^ 2)) :
    deriv (fun kk ↦ (-G1) / 2 + √(G1 ^ 2 / 4 + PP ^ 2 * kk ^ 2)) kk = 2 * PP ^ 2 * kk / (eN + G1) * (1 + eN / G1) / (1 + 2 * eN / G1) := by
  subst eeN
  have hder : HasDerivAt (fun kk ↦ (-G1) / 2 + √(G1 ^ 2 / 4 + PP ^ 2 * kk ^ 2)) _ kk :=
    (((((hasDerivAt_id' _).fun_pow 2).const_mul (PP ^ 2)).const_add (G1 ^ 2 / 4)).sqrt (by positivity)).const_add ((-G1) / 2)
  rw [hder.deriv]
  grind

/-- Cross-multiplying the ratios ee/(ee + G1) and (ee − D)/(ee − D + G2) and subtracting gives ee·(G2 − G1) + D·G1. The terms quadratic in the energy ee cancel. -/
theorem two_band_matching_difference_linear_in_energy (ee D G1 G2 : ℝ) (hee : 0 < ee) (hD : 0 < D) (hG1 : 0 < G1) (hG2 : 0 < G2) :
    ee * (ee - D + G2) - (ee - D) * (ee + G1) = ee * (G2 - G1) + D * G1 := by
  ring

end ElectronVelocitiesAtASemiconductorHeterojunction
